import Mathlib

/-!
# Algebraic steps for the dielectric constant of a RISM liquid with a bare Coulomb tail

A liquid of rigid, neutral, non-polarisable molecules (number density ρ, dipole moment μ, β = 1/(k_B T)) is described by RISM theory. The site-site direct correlations are −β times the Coulomb potential plus an integrable remainder, and the compressibility is finite. The dimensionless dipole strength is y = βρμ²/(9ε₀). With S(k) the charge structure factor and λ = β/(ε₀k²), the relative permittivity ε obeys 1 − 1/ε = lim λS as k → 0.

Taken as given here: ε = 1 + 3y, so lim λS = 3y/(1 + 3y), and the intramolecular contribution to this limit is 3y. Kirkwood's relation for the orientational correlation factor g_K is (ε − 1)(2ε + 1)/(9ε) = y·g_K.

In a three-site molecule, g1, g2 and −(g1 + g2) are the site charges, and x1, x2, x3 are the respective site coordinates along one axis.
-/

open Real

namespace AlgebraicStepsForTheDielectricConstant

/-- For three sites with charges g1, g2 and −(g1 + g2), the sum over ordered pairs of the charge product times the squared separation along one axis equals −2 times the square of the dipole component along that axis. -/
theorem neutral_three_site_second_moment_along_axis (g1 g2 x1 x2 x3 : ℝ) :
    2 * (g1 * g2 * (x1 - x2) ^ 2 - g1 * (g1 + g2) * (x1 - x3) ^ 2 - g2 * (g1 + g2) * (x2 - x3) ^ 2) = (-2) * (g1 * x1 + g2 * x2 - (g1 + g2) * x3) ^ 2 := by
  ring

/-- For y > 0, subtracting the intramolecular contribution 3y from the total long-wavelength charge response 3y/(1 + 3y) leaves −9y²/(1 + 3y), the intermolecular part. -/
theorem total_minus_intramolecular_charge_response (y : ℝ) (hy : 0 < y) :
    3 * y / (1 + 3 * y) - 3 * y = (-9) * y ^ 2 / (1 + 3 * y) := by
  field_simp
  ring

/-- For y > 0 and ε = 1 + 3y, Kirkwood's expression (ε − 1)(2ε + 1)/(9ε) equals y(1 + 2y)/(1 + 3y), which corresponds to g_K = (1 + 2y)/(1 + 3y). -/
theorem kirkwood_expression_at_permittivity_one_plus_three_y (y : ℝ) (hy : 0 < y) :
    (1 + 3 * y - 1) * (2 * (1 + 3 * y) + 1) / (9 * (1 + 3 * y)) = y * (1 + 2 * y) / (1 + 3 * y) := by
  field_simp
  ring

end AlgebraicStepsForTheDielectricConstant
